import Mathlib

/-!
# Kick-out acceleration of phosphorus gettering of gold in silicon

Gold in a silicon wafer of thickness LL (depth xx, time tt) is interstitial (concentration Cis, diffusion coefficient DD) or substitutional and immobile (concentration Css). Phosphorus layers on both faces are perfect sinks for interstitial gold and impose a uniform, constant self-interstitial supersaturation sI. The kick-out reaction traps gold on lattice sites at rate kk and releases it at rate qq = kk·sI/RR, where RR is the equilibrium substitutional-to-interstitial ratio. For fast exchange, total gold diffuses with D_eff = DD/(1+RR/sI).

In the mode sin(π·xx/LL), interstitial gold is lost at rate gg = π²·DD/LL². The slow and fast decay rates lms and lps are the roots of λ²−(gg+kk+qq)λ+gg·qq, and Dl is the square root of its discriminant. The initial interstitial fraction is ph, and ws is the slow exponential's weight in the remaining gold fraction.
-/

open Real

namespace KickOutAccelerationOfPhosphorusGettering

/-- The effective diffusion coefficient at supersaturation sI, divided by its value at sI = 1, equals sI(1 + RR)/(sI + RR). This ratio is the fast-exchange acceleration factor. -/
theorem acceleration_factor_closed_form (sI RR DD : ℝ) (hsI : 0 < sI) (hRR : 0 < RR) (hDD : 0 < DD) :
    DD / (1 + RR / sI) / (DD / (1 + RR)) = sI * (1 + RR) / (sI + RR) := by
  field_simp

/-- The derivative of the acceleration factor with respect to the supersaturation sI is RR(1 + RR)/(sI + RR)². -/
theorem deriv_acceleration_factor_wrt_supersaturation (sI RR : ℝ) (hsI : 0 < sI) (hRR : 0 < RR) :
    deriv (fun sI ↦ sI * (1 + RR) / (sI + RR)) sI = RR * (1 + RR) / (sI + RR) ^ 2 := by
  have hder : HasDerivAt (fun sI ↦ sI * (1 + RR) / (sI + RR)) _ sI :=
    ((hasDerivAt_id' _).mul_const (1 + RR)).fun_div ((hasDerivAt_id' _).add_const RR) (by positivity)
  rw [hder.deriv]
  ring

/-- At sI = RR the acceleration factor equals half of 1 + RR. -/
theorem acceleration_factor_at_supersaturation_eq_equilibrium_ratio (RR : ℝ) (hRR : 0 < RR) :
    RR * (1 + RR) / (RR + RR) = (1 + RR) / 2 := by
  field_simp
  ring

/-- The discriminant of the quadratic for the two decay rates equals (kk + qq − gg)² + 4·gg·kk. -/
theorem decay_rate_discriminant_eq (gg kk qq : ℝ) (hgg : 0 < gg) (hkk : 0 < kk) (hqq : 0 < qq) :
    (gg + kk + qq) ^ 2 - 4 * gg * qq = (kk + qq - gg) ^ 2 + 4 * gg * kk := by
  ring

/-- If the slow exponential has the weight ws = (lps − gg·ph)/Dl, the weight 1 − ws of the fast exponential equals (gg·ph − lms)/Dl. -/
theorem fast_exponential_weight_eq (gg kk qq ph Dl lms lps ws : ℝ) (hgg : 0 < gg) (hkk : 0 < kk) (hqq : 0 < qq)
    (hph : 0 < ph) (hne : Dl ≠ 0) (eDl : Dl = √((kk + qq - gg) ^ 2 + 4 * gg * kk))
    (elms : lms = (gg + kk + qq - Dl) / 2) (elps : lps = (gg + kk + qq + Dl) / 2)
    (ews : ws = (lps - gg * ph) / Dl) :
    1 - ws = (gg * ph - lms) / Dl := by
  subst ews elps elms eDl
  field_simp
  ring

/-- At fixed gg and kk, the derivative of the slow decay rate with respect to the release rate qq is (gg − lms)/Dl. -/
theorem deriv_slow_rate_wrt_release_rate (gg kk qq Dl lms : ℝ) (hgg : 0 < gg) (hkk : 0 < kk) (hqq : 0 < qq) (hne : Dl ≠ 0)
    (eDl : Dl = √((kk + qq - gg) ^ 2 + 4 * gg * kk)) (elms : lms = (gg + kk + qq - Dl) / 2) :
    deriv (fun qq ↦ (gg + kk + qq - √((kk + qq - gg) ^ 2 + 4 * gg * kk)) / 2) qq = (gg - lms) / Dl := by
  subst elms eDl
  have hder : HasDerivAt (fun qq ↦ (gg + kk + qq - √((kk + qq - gg) ^ 2 + 4 * gg * kk)) / 2) _ qq :=
    (((hasDerivAt_id' _).const_add (gg + kk)).fun_sub ((((((hasDerivAt_id' _).const_add kk).sub_const gg).fun_pow 2).add_const (4 * gg * kk)).sqrt (by positivity))).div_const 2
  rw [hder.deriv]
  field_simp
  ring

/-- Let Cis and Css be exp(−lms·tt)·sin(π·xx/LL) times qq − lms and kk, respectively. Then the time derivative of Css equals trapping minus release, kk·Cis − qq·Css. -/
theorem slow_mode_satisfies_substitutional_balance (gg kk qq tt xx LL Dl lms Cis Css : ℝ) (hgg : 0 < gg) (hkk : 0 < kk) (hqq : 0 < qq)
    (htt : 0 < tt) (hxx : 0 < xx) (hLL : 0 < LL)
    (eDl : Dl = √((kk + qq - gg) ^ 2 + 4 * gg * kk)) (elms : lms = (gg + kk + qq - Dl) / 2)
    (eCis : Cis = (qq - lms) * exp ((-lms) * tt) * sin (π * xx / LL))
    (eCss : Css = kk * exp ((-lms) * tt) * sin (π * xx / LL)) :
    deriv (fun tt ↦ kk * exp ((-((gg + kk + qq - √((kk + qq - gg) ^ 2 + 4 * gg * kk)) / 2)) * tt) * sin (π * xx / LL)) tt = kk * Cis - qq * Css := by
  subst eCss eCis elms eDl
  have hder : HasDerivAt (fun tt ↦ kk * exp ((-((gg + kk + qq - √((kk + qq - gg) ^ 2 + 4 * gg * kk)) / 2)) * tt) * sin (π * xx / LL)) _ tt :=
    (((hasDerivAt_id' _).const_mul (-((gg + kk + qq - √((kk + qq - gg) ^ 2 + 4 * gg * kk)) / 2))).exp.const_mul kk).mul_const (sin (π * xx / LL))
  rw [hder.deriv]
  ring

/-- The interstitial-to-substitutional ratio (qq − lms)/kk of the slow mode equals (qq/kk)(1 − ε·lms/λ₀). Here ε = gg/(kk + qq), and λ₀ = gg·qq/(kk + qq) is the fast-exchange decay rate. -/
theorem slow_mode_partition_ratio_eq (gg kk qq Dl lms : ℝ) (hgg : 0 < gg) (hkk : 0 < kk) (hqq : 0 < qq)
    (eDl : Dl = √((kk + qq - gg) ^ 2 + 4 * gg * kk)) (elms : lms = (gg + kk + qq - Dl) / 2) :
    (qq - lms) / kk = qq / kk * (1 - gg / (kk + qq) * lms / (gg * qq / (kk + qq))) := by
  subst elms eDl
  field_simp

/-- The effective diffusion coefficient divided by the supersaturation sI equals DD/(RR + sI). -/
theorem effective_diffusivity_div_supersaturation_eq (sI RR DD : ℝ) (hsI : 0 < sI) (hRR : 0 < RR) (hDD : 0 < DD) :
    DD / (1 + RR / sI) / sI = DD / (RR + sI) := by
  field_simp
  ring

end KickOutAccelerationOfPhosphorusGettering
